import Mathlib

/-!
# Charge transfer across a polar film

An isolated, neutral, unreconstructed insulating film of thickness t has its polar axis normal to its faces and no field outside. At zero internal field the faces carry fixed charge densities +P and −P. Electrons may pass from the valence edge at the negative face to the conduction edge at the positive face; x is the magnitude of the charge density moved, which reduces the face charges to ±(P − x). G is the band gap as an energy, q the elementary charge (positive), and es the absolute permittivity along the polar axis. The moved charge is assumed to lie in sheets at the faces, and filling does not shift the band edges. Confinement, electron–hole binding and thermal excitation are left out. The energy per area then has the derivative G/q − (P − x)·t/es with respect to x, called the energy slope here. The critical thickness is dcs = es·G/(q·P).
-/

open Real

namespace ChargeTransferAcrossAPolarFilm

/-- The energy slope is zero when the moved charge density equals P·(1 − dcs/t). -/
theorem energy_slope_zero_at_mended_charge (P es G q t dcs : ℝ) (hP : 0 < P) (hes : 0 < es) (hG : 0 < G) (hq : 0 < q) (ht : 0 < t)
    (edcs : dcs = es * G / (q * P)) :
    G / q - (P - P * (1 - dcs / t)) * t / es = 0 := by
  subst edcs
  field_simp
  ring

/-- The derivative of the energy slope with respect to the moved charge density x is the film thickness divided by the permittivity, t/es. -/
theorem deriv_energy_slope_eq_thickness_div_permittivity (P es G q t x : ℝ) (hP : 0 < P) (hes : 0 < es) (hG : 0 < G) (hq : 0 < q) (ht : 0 < t)
    (hx : 0 < x) :
    deriv (fun x ↦ G / q - (P - x) * t / es) x = t / es := by
  have hder : HasDerivAt (fun x ↦ G / q - (P - x) * t / es) _ x :=
    ((((hasDerivAt_id' _).const_sub P).mul_const t).div_const es).const_sub (G / q)
  rw [hder.deriv]
  ring

end ChargeTransferAcrossAPolarFilm
